import Mathlib

/-!
# Power, heat flow and efficiency of a thermoelectric couple

A thermoelectric couple of one p-type and one n-type leg works in steady state between a hot junction at fixed temperature ths and a cold end at fixed tcs, with dd = ths − tcs. Material coefficients are constant, the legs are uniform and lose no heat sideways, and contacts are ideal. One leg has length ll, cross-section ar, resistivity rh and thermal conductivity ka, and carries a current of magnitude cu; x is the distance from the hot junction. For the couple, al is the p-type minus the n-type Seebeck coefficient, rr the internal resistance and kk the thermal conductance at zero current, both summed over the legs, and zsym = al²/(kk·rr). The load has resistance rl and terminal voltage vv; m1 is the ratio of load resistance to rr. The current is cm at load resistance rr and ci at m1·rr.
-/

open Real

namespace PowerHeatFlowAndEfficiencyOf

/-- The derivative of the load power with respect to the load resistance, at fixed temperatures, is (al·dd)²(rr − rl)/(rr + rl)³. -/
theorem deriv_power_wrt_load_resistance (ths tcs al rr rl dd : ℝ) (hths : 0 < ths) (htcs : 0 < tcs) (hal : 0 < al) (hrr : 0 < rr)
    (hrl : 0 < rl) (edd : dd = ths - tcs) :
    deriv (fun rl ↦ (al * (ths - tcs)) ^ 2 * rl / (rr + rl) ^ 2) rl = (al * dd) ^ 2 * (rr - rl) / (rr + rl) ^ 3 := by
  subst edd
  have hder : HasDerivAt (fun rl ↦ (al * (ths - tcs)) ^ 2 * rl / (rr + rl) ^ 2) _ rl :=
    ((hasDerivAt_id' _).const_mul ((al * (ths - tcs)) ^ 2)).fun_div (((hasDerivAt_id' _).const_add rr).fun_pow 2) (by positivity)
  rw [hder.deriv]
  field_simp
  ring

/-- When the load resistance equals the internal resistance, the power in the load is (al·dd)²/(4·rr). -/
theorem power_at_matched_load (ths tcs al rr dd : ℝ) (hths : 0 < ths) (htcs : 0 < tcs) (hal : 0 < al) (hrr : 0 < rr)
    (edd : dd = ths - tcs) :
    (al * (ths - tcs)) ^ 2 * rr / (rr + rr) ^ 2 = (al * dd) ^ 2 / (4 * rr) := by
  subst edd
  field_simp
  ring

/-- The temperature profile of a leg with Joule heating takes the value ths at the hot junction, x = 0. -/
theorem temperature_profile_at_hot_end (ll ar rh ka cu ths tcs : ℝ) (hll : 0 < ll) (har : 0 < ar) (hrh : 0 < rh) (hka : 0 < ka)
    (hcu : 0 < cu) (hths : 0 < ths) (htcs : 0 < tcs) :
    ths - (ths - tcs) * 0 / ll + rh * cu ^ 2 * 0 * (ll - 0) / (2 * ka * ar ^ 2) = ths := by
  ring

/-- The same temperature profile takes the value tcs at the cold end, x = ll. -/
theorem temperature_profile_at_cold_end (ll ar rh ka cu ths tcs : ℝ) (hll : 0 < ll) (har : 0 < ar) (hrh : 0 < rh) (hka : 0 < ka)
    (hcu : 0 < cu) (hths : 0 < ths) (htcs : 0 < tcs) :
    ths - (ths - tcs) * ll / ll + rh * cu ^ 2 * ll * (ll - ll) / (2 * ka * ar ^ 2) = tcs := by
  field_simp
  ring

/-- For this temperature profile, the heat flow conducted into the leg at the hot junction is the leg's thermal conductance times the temperature difference, minus half of the leg's Joule heat. -/
theorem conducted_heat_at_hot_end (ll ar rh ka cu ths tcs dd : ℝ) (hll : 0 < ll) (har : 0 < ar) (hrh : 0 < rh)
    (hka : 0 < ka) (hcu : 0 < cu) (hths : 0 < ths) (htcs : 0 < tcs) (edd : dd = ths - tcs) :
    (-ka) * ar * deriv (fun x ↦ ths - (ths - tcs) * x / ll + rh * cu ^ 2 * x * (ll - x) / (2 * ka * ar ^ 2)) 0 = ka * ar / ll * dd - cu ^ 2 * (rh * ll / ar) / 2 := by
  subst edd
  have hder : HasDerivAt (fun x ↦ ths - (ths - tcs) * x / ll + rh * cu ^ 2 * x * (ll - x) / (2 * ka * ar ^ 2)) _ 0 :=
    ((((hasDerivAt_id' _).const_mul (ths - tcs)).div_const ll).const_sub ths).fun_add ((((hasDerivAt_id' _).const_mul (rh * cu ^ 2)).fun_mul ((hasDerivAt_id' _).const_sub ll)).div_const (2 * ka * ar ^ 2))
  rw [hder.deriv]
  field_simp
  ring

/-- At the middle of the leg, the profile lies above the mean of the two end temperatures by the leg's Joule heat divided by eight times its thermal conductance. -/
theorem midpoint_temperature_rise (ll ar rh ka cu ths tcs : ℝ) (hll : 0 < ll) (har : 0 < ar) (hrh : 0 < rh) (hka : 0 < ka)
    (hcu : 0 < cu) (hths : 0 < ths) (htcs : 0 < tcs) :
    ths - (ths - tcs) * (ll / 2) / ll + rh * cu ^ 2 * (ll / 2) * (ll - ll / 2) / (2 * ka * ar ^ 2) - (ths + tcs) / 2 = cu ^ 2 * (rh * ll / ar) / (8 * ka * ar / ll) := by
  field_simp
  ring

/-- At the matched load, the ratio of load power to heat drawn from the hot reservoir is expressed through the Carnot efficiency dd/ths and the product zsym·ths. The denominators on both sides are assumed to be nonzero. -/
theorem efficiency_at_matched_load (ths tcs al rr kk dd cm zsym : ℝ) (hths : 0 < ths) (htcs : 0 < tcs) (hal : 0 < al)
    (hrr : 0 < rr) (hkk : 0 < kk) (hne : al * cm * ths + kk * dd - cm ^ 2 * rr / 2 ≠ 0)
    (hne1 : 2 + 4 / (zsym * ths) - dd / (2 * ths) ≠ 0) (edd : dd = ths - tcs)
    (ecm : cm = al * dd / (2 * rr)) (ezsym : zsym = al ^ 2 / (kk * rr)) :
    cm ^ 2 * rr / (al * cm * ths + kk * dd - cm ^ 2 * rr / 2) = dd / ths / (2 + 4 / (zsym * ths) - dd / (2 * ths)) := by
  subst ezsym ecm edd
  field_simp
  ring

/-- The power as a function of the terminal voltage equals (al·dd)²/4 minus the square of the voltage's deviation from al·dd/2, all divided by the internal resistance. -/
theorem power_as_completed_square (ths tcs al rr vv dd : ℝ) (hths : 0 < ths) (htcs : 0 < tcs) (hal : 0 < al) (hrr : 0 < rr)
    (hvv : 0 < vv) (edd : dd = ths - tcs) :
    vv * (al * dd - vv) / rr = ((al * dd) ^ 2 / 4 - (vv - al * dd / 2) ^ 2) / rr := by
  subst edd
  ring

/-- For a load resistance of m1 times the internal resistance, the ratio of load power to heat drawn from the hot reservoir is expressed through m1, the Carnot efficiency dd/ths and zsym·ths. The denominators on both sides are assumed to be nonzero. -/
theorem efficiency_at_load_ratio (ths tcs al rr kk m1 dd ci zsym : ℝ) (hths : 0 < ths) (htcs : 0 < tcs) (hal : 0 < al)
    (hrr : 0 < rr) (hkk : 0 < kk) (hm1 : 0 < m1)
    (hne : al * ci * ths + kk * dd - ci ^ 2 * rr / 2 ≠ 0)
    (hne1 : 1 + m1 + (1 + m1) ^ 2 / (zsym * ths) - dd / (2 * ths) ≠ 0) (edd : dd = ths - tcs)
    (eci : ci = al * dd / (rr * (1 + m1))) (ezsym : zsym = al ^ 2 / (kk * rr)) :
    ci ^ 2 * m1 * rr / (al * ci * ths + kk * dd - ci ^ 2 * rr / 2) = dd / ths * m1 / (1 + m1 + (1 + m1) ^ 2 / (zsym * ths) - dd / (2 * ths)) := by
  subst ezsym eci edd
  field_simp

end PowerHeatFlowAndEfficiencyOf
